import Mathlib

/-!
# Sensitivity of the electron EDM enhancement factor of a thallium-like atom to the binding energies

An electron electric dipole moment dₑ gives an atom the dipole moment K·dₑ. The model is a thallium-like atom with independent electrons in a central potential and one 6p₁/₂ electron outside closed subshells. Only mixing with 6s and 7s is kept, evaluated with zero-energy Dirac–Coulomb orbitals normalised assuming constant quantum defects. With assumed signs of the radial dipole integrals, each s orbital i contributes to K the term

Kᵢ = −4G·√fᵢ·(uv)^(3/4)/|u − v|^(3/2).

Here u is the binding energy of that s orbital, v is the binding energy of 6p₁/₂, fᵢ is the oscillator strength between them, and G depends only on the nuclear charge and the fine-structure constant. At fixed fᵢ, ln|Kᵢ| equals, up to an additive constant,

L = (3/4)·ln(uv) − (3/4)·ln((u − v)²).

The theorems differentiate L, for positive and unequal u and v.
-/

open Real

namespace SensitivityOfTheElectronEdmEnhancement

/-- The logarithmic sensitivity of the contribution Kᵢ to the binding energy u of the s orbital, at fixed v and oscillator strength, is u·∂L/∂u = −(3/4)(u + v)/(u − v). -/
theorem log_sensitivity_to_s_binding_energy (u v : ℝ) (hu : 0 < u) (hv : 0 < v) (hne : u - v ≠ 0) :
    u * deriv (fun u ↦ 3 / 4 * log (u * v) - 3 / 4 * log ((u - v) ^ 2)) u = (-(3 / 4)) * (u + v) / (u - v) := by
  have hder : HasDerivAt (fun u ↦ 3 / 4 * log (u * v) - 3 / 4 * log ((u - v) ^ 2)) _ u :=
    ((((hasDerivAt_id' _).mul_const v).log (by positivity)).const_mul (3 / 4)).fun_sub (((((hasDerivAt_id' _).sub_const v).fun_pow 2).log (by positivity)).const_mul (3 / 4))
  rw [hder.deriv]
  field_simp
  ring

/-- The logarithmic sensitivity of the contribution Kᵢ to the binding energy v of the 6p₁/₂ orbital, at fixed u and oscillator strength, is v·∂L/∂v = (3/4)(u + v)/(u − v). -/
theorem log_sensitivity_to_p_binding_energy (u v : ℝ) (hu : 0 < u) (hv : 0 < v) (hne : u - v ≠ 0) :
    v * deriv (fun v ↦ 3 / 4 * log (u * v) - 3 / 4 * log ((u - v) ^ 2)) v = 3 / 4 * (u + v) / (u - v) := by
  have hder : HasDerivAt (fun v ↦ 3 / 4 * log (u * v) - 3 / 4 * log ((u - v) ^ 2)) _ v :=
    ((((hasDerivAt_id' _).const_mul u).log (by positivity)).const_mul (3 / 4)).fun_sub (((((hasDerivAt_id' _).const_sub u).fun_pow 2).log (by positivity)).const_mul (3 / 4))
  rw [hder.deriv]
  field_simp
  ring

end SensitivityOfTheElectronEdmEnhancement
